import Mathlib

/-!
# Rotational doublet splitting and fluorescence polarisation in the Li₂ A–X series

Weak z-polarised light pumps isotropic Li₂ molecules to one level J of a ¹Σᵤ⁺–¹Σg⁺ electric-dipole system. Collisions, static fields and nuclear-spin coupling are excluded. Emission reaches rigid-rotor levels B″J″(J″+1), with rotational constant B″ and J″ = J+1 (P line) or J−1 (R line).

For sublevel M, the squared Clebsch–Gordan coefficient for z polarisation in a branch is 1/3 + kq, where q = M² − J(J+1)/3. The R-branch coefficient kR = −1/(J(2J−1)) and qsq = J(J+1)(2J−1)(2J+3)/45, the average of q² over M, are taken as given.

For absorption in branch a and emission in branch e, the anisotropy is x = (9/2)·kₐ·kₑ·qsq; rRR is its value when both are R. Viewed perpendicular to z, the polarisation degree referred to z is p = (I∥ − I⊥)/(I∥ + I⊥) = 3x/(2+x). The theorems treat J as a positive real number.
-/

open Real

namespace RotationalDoubletSplittingAndFluorescencePolarisation

/-- The values of J″(J″+1) for the P line (J″ = J+1) and the R line (J″ = J−1) differ by 4J+2, which is the doublet splitting in units of B″. -/
theorem doublet_splitting_in_units_of_rotational_constant (J : ℝ) (hJ : 0 < J) :
    (J + 1) * (J + 2) - (J - 1) * J = 4 * J + 2 := by
  ring

/-- For positive anisotropy x, the derivative of the polarisation degree 3x/(2+x) with respect to x is 6/(2+x)². -/
theorem polarisation_degree_derivative_at_positive_anisotropy (x : ℝ) (hx : 0 < x) :
    deriv (fun x ↦ 3 * x / (2 + x)) x = 6 / (2 + x) ^ 2 := by
  have hder : HasDerivAt (fun x ↦ 3 * x / (2 + x)) _ x :=
    ((hasDerivAt_id' _).const_mul 3).fun_div ((hasDerivAt_id' _).const_add 2) (by positivity)
  rw [hder.deriv]
  ring

end RotationalDoubletSplittingAndFluorescencePolarisation
